import Mathlib

/-!
# Avalanche triggering with carrier losses: the extinction equation and a logistic solution

In the multiplication region of a single-photon avalanche diode, each carrier independently splits in two at a constant rate λ and is lost at a constant rate d < λ. The net growth rate is g = λ − d, so λ = g + d, and the total event rate per carrier is g + 2d. Conditioning on the first event gives the equation (λ + d)q = d + λq² for the probability q that a carrier's line of descendants dies out; this equation is taken as a premise. The triggering probability is P = 1 − q.

In the second theorem, t is time in units of the growth time 1/g, p stands for the triggering probability, and s is a parameter that sets the value 1 − s of the differentiated function at t = 0.
-/

open Real

namespace AvalancheTriggeringWithCarrierLossesThe

/-- For a positive net growth rate g and loss rate d, the value q = 1 − g/(g + d), which corresponds to the triggering probability P = g/λ, satisfies the extinction equation (g + 2d)q = d + (g + d)q². -/
theorem one_sub_growth_over_splitting_rate_solves_extinction_equation (g d : ℝ) (hg : 0 < g) (hd : 0 < d) :
    (g + 2 * d) * (1 - g / (g + d)) = d + (g + d) * (1 - g / (g + d)) ^ 2 := by
  field_simp
  ring

/-- For positive t, s and p, the function u(t) = (1 − s)eᵗ / (1 + (1 − s)(eᵗ − 1)/p) satisfies the logistic equation du/dt = u − u²/p wherever its denominator is nonzero. -/
theorem saturating_exponential_solves_logistic_equation (t s p : ℝ) (ht : 0 < t) (hs : 0 < s) (hp : 0 < p)
    (hne : 1 + (1 - s) * (exp t - 1) / p ≠ 0) :
    deriv (fun t ↦ (1 - s) * exp t / (1 + (1 - s) * (exp t - 1) / p)) t = (1 - s) * exp t / (1 + (1 - s) * (exp t - 1) / p) - ((1 - s) * exp t / (1 + (1 - s) * (exp t - 1) / p)) ^ 2 / p := by
  have hder : HasDerivAt (fun t ↦ (1 - s) * exp t / (1 + (1 - s) * (exp t - 1) / p)) _ t :=
    ((hasDerivAt_id' _).exp.const_mul (1 - s)).fun_div (((((hasDerivAt_id' _).exp.sub_const 1).const_mul (1 - s)).div_const p).const_add 1) hne
  rw [hder.deriv]
  field_simp

end AvalancheTriggeringWithCarrierLossesThe
